import Mathlib

/-!
# Temperature difference between two chiplets that swap tasks

Two identical, thermally coupled chiplets dissipate P₀ + pp and P₀ − pp and trade tasks after every interval hh. Each chiplet has a single temperature, the swap is instantaneous, the bridge between the chiplets stores no heat, and the dissipated power does not depend on temperature. Cc is the constant heat capacity of one chiplet. The constant g = G + 2·K combines the thermal conductance G from each chiplet to ambient with the conductance K between the two. The time t runs from the start of an interval in which chiplet 1 has the heavy task, and dd = (T₁ − T₂)/2 is half the temperature difference at time t in the repeating cycle.
-/

open Real

namespace TemperatureDifferenceBetweenTwoChipletsThat

/-- The given exponential time course of half the temperature difference satisfies the heat balance Cc · d(dd)/dt + g · dd = pp. -/
theorem half_difference_satisfies_heat_balance (g t hh Cc pp dd : ℝ) (hg : 0 < g) (ht : 0 < t) (hhh : 0 < hh) (hCc : 0 < Cc)
    (hpp : 0 < pp)
    (edd : dd = pp / g - (pp / g + pp / g * tanh (g * hh / (2 * Cc))) * exp ((-g) * t / Cc)) :
    Cc * deriv (fun t ↦ pp / g - (pp / g + pp / g * tanh (g * hh / (2 * Cc))) * exp ((-g) * t / Cc)) t + g * dd = pp := by
  subst edd
  have hder : HasDerivAt (fun t ↦ pp / g - (pp / g + pp / g * tanh (g * hh / (2 * Cc))) * exp ((-g) * t / Cc)) _ t :=
    ((((hasDerivAt_id' _).const_mul (-g)).div_const Cc).exp.const_mul (pp / g + pp / g * tanh (g * hh / (2 * Cc)))).const_sub (pp / g)
  rw [hder.deriv]
  field_simp
  ring

/-- At t = 0, the same time course has the value −(pp/g) · tanh(g · hh/(2 · Cc)). -/
theorem half_difference_at_interval_start (g hh Cc pp : ℝ) (hg : 0 < g) (hhh : 0 < hh) (hCc : 0 < Cc) (hpp : 0 < pp) :
    pp / g - (pp / g + pp / g * tanh (g * hh / (2 * Cc))) * exp ((-g) * 0 / Cc) = (-pp) / g * tanh (g * hh / (2 * Cc)) := by
  simp
  ring

end TemperatureDifferenceBetweenTwoChipletsThat
